import Mathlib

/-!
# Growth rate and mass gain of a hemispherical Kyropoulos crystal

A germanium crystal grown from a top seed is modelled as an isothermal hemisphere at its melting temperature, with its flat face level with the melt surface. It keeps this shape, loses the net heat flux qs through the flat face, and receives the uniform heat flux ms from the melt through the curved surface. Its density is rs and its latent heat per unit mass is Ls. Equating the latent heat released to the net heat removed gives the radial growth rate v = (qs − 2·ms)/(2·rs·Ls). For a growing crystal, the gain is defined as G = qs/(qs − 2·ms). In the theorems on mass, t is time, x is a given positive radial growth rate, and the radius at t = 0 is Ri or, when doubled, 2·Ri. A hemisphere of radius R has mass rs·2π·R³/3.
-/

open Real

namespace GrowthRateAndMassGainOf

/-- A hemisphere of density rs and radius Ri + x·t gains mass at the rate 2π·rs·Ri²·x at t = 0. -/
theorem hemisphere_mass_gain_rate (rs Ri x : ℝ) (hrs : 0 < rs) (hRi : 0 < Ri) (hx : 0 < x) :
    deriv (fun t ↦ rs * 2 * π * (Ri + x * t) ^ 3 / 3) 0 = 2 * π * rs * Ri ^ 2 * x := by
  have hder : HasDerivAt (fun t ↦ rs * 2 * π * (Ri + x * t) ^ 3 / 3) _ 0 :=
    (((((hasDerivAt_id' _).const_mul x).const_add Ri).fun_pow 3).const_mul (rs * 2 * π)).div_const 3
  rw [hder.deriv]
  ring

/-- For a nonzero growth rate v, its relative sensitivity to the flux lost through the flat face, (qs/v)·∂v/∂qs, equals G = qs/(qs − 2·ms). -/
theorem relative_sensitivity_to_heat_loss_eq_gain (qs ms rs Ls : ℝ) (hqs : 0 < qs) (hms : 0 < ms) (hrs : 0 < rs) (hLs : 0 < Ls)
    (hne : (qs - 2 * ms) / (2 * rs * Ls) ≠ 0) (hne1 : qs - 2 * ms ≠ 0) :
    qs * deriv (fun qs ↦ (qs - 2 * ms) / (2 * rs * Ls)) qs / ((qs - 2 * ms) / (2 * rs * Ls)) = qs / (qs - 2 * ms) := by
  have hder : HasDerivAt (fun qs ↦ (qs - 2 * ms) / (2 * rs * Ls)) _ qs :=
    ((hasDerivAt_id' _).sub_const (2 * ms)).div_const (2 * rs * Ls)
  rw [hder.deriv]
  field_simp

/-- For a nonzero growth rate v, its relative sensitivity to the flux received from the melt, (ms/v)·∂v/∂ms, equals −(G − 1). -/
theorem relative_sensitivity_to_melt_flux_eq_one_sub_gain (qs ms rs Ls : ℝ) (hqs : 0 < qs) (hms : 0 < ms) (hrs : 0 < rs) (hLs : 0 < Ls)
    (hne : (qs - 2 * ms) / (2 * rs * Ls) ≠ 0) (hne1 : qs - 2 * ms ≠ 0) :
    ms * deriv (fun ms ↦ (qs - 2 * ms) / (2 * rs * Ls)) ms / ((qs - 2 * ms) / (2 * rs * Ls)) = -(qs / (qs - 2 * ms) - 1) := by
  have hder : HasDerivAt (fun ms ↦ (qs - 2 * ms) / (2 * rs * Ls)) _ ms :=
    (((hasDerivAt_id' _).const_mul 2).const_sub qs).div_const (2 * rs * Ls)
  rw [hder.deriv]
  grind

/-- A hemisphere with doubled initial radius 2·Ri and the same radial growth rate x gains mass at t = 0 at four times the rate 2π·rs·Ri²·x. -/
theorem mass_gain_rate_quadruples_at_doubled_radius (rs Ri x : ℝ) (hrs : 0 < rs) (hRi : 0 < Ri) (hx : 0 < x) :
    deriv (fun t ↦ rs * 2 * π * (2 * Ri + x * t) ^ 3 / 3) 0 = 4 * 2 * π * rs * Ri ^ 2 * x := by
  have hder : HasDerivAt (fun t ↦ rs * 2 * π * (2 * Ri + x * t) ^ 3 / 3) _ 0 :=
    (((((hasDerivAt_id' _).const_mul x).const_add (2 * Ri)).fun_pow 3).const_mul (rs * 2 * π)).div_const 3
  rw [hder.deriv]
  ring

end GrowthRateAndMassGainOf
